import Mathlib

/-!
# Capillary pull-in of a spring-held template

A flat, rigid template on a linear spring is pulled toward a parallel substrate by equal, separate liquid bridges, each of fixed volume ww. The gap y is small compared with a bridge's mean radius R = √(ww/(πy)). The contact angles θ₁, θ₂ are fixed, and gravity on the liquid is neglected. Cc = cosθ₁+cosθ₂ is positive, and ff = (π−θ₁−θ₂+sinθ₁cosθ₁+sinθ₂cosθ₂)/(2Cc) is the rim factor.

In the two single-bridge theorems, gg is the surface tension γ, and the bridge's free energy is taken as −gg·Cc·ww/y + 2π·gg·ff·R·y. Elsewhere rims are neglected and gg means γ·Cc·V, with V the total liquid volume, so the capillary force is gg/y².

kk is the spring stiffness, y0 the unloaded gap (the holder setting), x = y/y0 the reduced gap, and Λ = 27gg/(4kk·y0³) the reduced load. Equilibrium means x²(1−x) = 4Λ/27.
-/

open Real

namespace CapillaryPullInOfASpring

/-- The closing force of one bridge, the derivative of its free energy with respect to the gap at fixed volume, is the Laplace pressure term gg·Cc·ww/y² plus the rim term π·gg·ff·R. -/
theorem single_bridge_force_eq_laplace_plus_rim (y gg ww ff Cc : ℝ) (hy : 0 < y) (hgg : 0 < gg) (hww : 0 < ww) (hff : 0 < ff)
    (hCc : 0 < Cc) :
    deriv (fun y ↦ (-gg) * Cc * ww / y + 2 * π * gg * ff * √(ww / (π * y)) * y) y = gg * Cc * ww / y ^ 2 + π * gg * ff * √(ww / (π * y)) := by
  have hder : HasDerivAt (fun y ↦ (-gg) * Cc * ww / y + 2 * π * gg * ff * √(ww / (π * y)) * y) _ y :=
    ((hasDerivAt_const _ ((-gg) * Cc * ww)).fun_div (hasDerivAt_id' _) (by positivity)).fun_add (((((hasDerivAt_const _ ww).fun_div ((hasDerivAt_id' _).const_mul π) (by positivity)).sqrt (by positivity)).const_mul (2 * π * gg * ff)).fun_mul (hasDerivAt_id' _))
  rw [hder.deriv]
  grind

/-- The derivative of one bridge's free energy with respect to the gap at fixed volume equals the Laplace pressure term gg·Cc·ww/y² times 1 + ε, where ε = ff·y/(Cc·R). -/
theorem single_bridge_force_with_relative_rim_correction (y gg ww ff Cc : ℝ) (hy : 0 < y) (hgg : 0 < gg) (hww : 0 < ww) (hff : 0 < ff)
    (hCc : 0 < Cc) :
    deriv (fun y ↦ (-gg) * Cc * ww / y + 2 * π * gg * ff * √(ww / (π * y)) * y) y = gg * Cc * ww / y ^ 2 * (1 + ff * y / (Cc * √(ww / (π * y)))) := by
  have hder : HasDerivAt (fun y ↦ (-gg) * Cc * ww / y + 2 * π * gg * ff * √(ww / (π * y)) * y) _ y :=
    ((hasDerivAt_const _ ((-gg) * Cc * ww)).fun_div (hasDerivAt_id' _) (by positivity)).fun_add (((((hasDerivAt_const _ ww).fun_div ((hasDerivAt_id' _).const_mul π) (by positivity)).sqrt (by positivity)).const_mul (2 * π * gg * ff)).fun_mul (hasDerivAt_id' _))
  rw [hder.deriv]
  grind

/-- The derivative of the spring and liquid energy kk·(y0 − y)²/2 − gg/y with respect to the gap is the capillary force gg/y² minus the spring force kk·(y0 − y). -/
theorem total_energy_deriv_eq_capillary_minus_spring_force (y y0 kk gg : ℝ) (hy : 0 < y) (hy0 : 0 < y0) (hkk : 0 < kk) (hgg : 0 < gg) :
    deriv (fun y ↦ kk * (y0 - y) ^ 2 / 2 - gg / y) y = gg / y ^ 2 - kk * (y0 - y) := by
  have hder : HasDerivAt (fun y ↦ kk * (y0 - y) ^ 2 / 2 - gg / y) _ y :=
    (((((hasDerivAt_id' _).const_sub y0).fun_pow 2).const_mul kk).div_const 2).fun_sub ((hasDerivAt_const _ gg).fun_div (hasDerivAt_id' _) (by positivity))
  rw [hder.deriv]
  ring

/-- The difference between 4/27 and x²(1 − x), the left side of the reduced equilibrium condition, factors as (x − 2/3)²(x + 1/3). -/
theorem equilibrium_curve_deficit_factorization (x : ℝ) (hx : 0 < x) :
    4 / 27 - x ^ 2 * (1 - x) = (x - 2 / 3) ^ 2 * (x + 1 / 3) := by
  ring

/-- The derivative of x²(1 − x) with respect to the reduced gap x is x(2 − 3x). -/
theorem equilibrium_curve_slope (x : ℝ) (hx : 0 < x) :
    deriv (fun x ↦ x ^ 2 * (1 - x)) x = x * (2 - 3 * x) := by
  have hder : HasDerivAt (fun x ↦ x ^ 2 * (1 - x)) _ x :=
    ((hasDerivAt_id' _).fun_pow 2).fun_mul ((hasDerivAt_id' _).const_sub 1)
  rw [hder.deriv]
  ring

/-- At the gap x·y0, the capillary force minus the spring force equals (kk·y0/x²)·[4Λ/27 − x²(1 − x)]. -/
theorem net_closing_force_in_reduced_variables (x y0 kk gg : ℝ) (hx : 0 < x) (hy0 : 0 < y0) (hkk : 0 < kk) (hgg : 0 < gg) :
    gg / (x * y0) ^ 2 - kk * (y0 - x * y0) = kk * y0 / x ^ 2 * (4 * (27 * gg / (4 * kk * y0 ^ 3)) / 27 - x ^ 2 * (1 - x)) := by
  field_simp

/-- The holder setting y + gg/(kk·y²) that balances the gap y has, as its derivative with respect to y, the effective stiffness kk − 2gg/y³ divided by the spring stiffness kk. -/
theorem balancing_setting_deriv_eq_stiffness_ratio (y kk gg : ℝ) (hy : 0 < y) (hkk : 0 < kk) (hgg : 0 < gg) :
    deriv (fun y ↦ y + gg / (kk * y ^ 2)) y = (kk - 2 * gg / y ^ 3) / kk := by
  have hder : HasDerivAt (fun y ↦ y + gg / (kk * y ^ 2)) _ y :=
    (hasDerivAt_id' _).fun_add ((hasDerivAt_const _ gg).fun_div (((hasDerivAt_id' _).fun_pow 2).const_mul kk) (by positivity))
  rw [hder.deriv]
  field_simp
  ring

end CapillaryPullInOfASpring
